import Mathlib

/-!
# Polarisation difference and permittivity from field jumps at a ZnO stacking boundary

Wurtzite and zincblende layers of ZnO meet at an insulating boundary, with +z pointing from wurtzite to zincblende. Both respond linearly with relative permittivity k; g is the vacuum permittivity. The fields along z are x in wurtzite and y in zincblende, and p1 and p2 are the respective zero-field polarisations along z. If the permittivities differ, they are kW and kZ, and the fields are −w·jj and (1 − w)·jj, where jj is the field jump, zincblende minus wurtzite.

j1, j2 and j3 are the field jumps for n = −1, 0 and +1 equal steps of added boundary charge. A line in n with trial intercept aa and trial slope bb is fitted to them; fa and fb are the fitted intercept and slope. In the lattice-constant theorem, x is instead the in-plane lattice constant, and the charge step per area is proportional to 1/x².
-/

open Real

namespace PolarisationDifferenceAndPermittivityFromField

/-- For positive fields and zero-field polarisations, g times the field jump minus the drop in total polarisation from wurtzite to zincblende equals g·k times the field jump minus the drop in zero-field polarisation. -/
theorem gauss_law_induced_polarisation_absorbed (x y g k p1 p2 : ℝ) (hx : 0 < x) (hy : 0 < y) (hg : 0 < g) (hk : 0 < k) (hp1 : 0 < p1)
    (hp2 : 0 < p2) :
    g * (y - x) - (p1 + g * (k - 1) * x - (p2 + g * (k - 1) * y)) = g * k * (y - x) - (p1 - p2) := by
  ring

/-- For a positive field jump divided between the layers in the proportion w to 1 − w, the difference of permittivity times field, zincblende minus wurtzite, equals the jump times the weighted mean (1 − w)·kZ + w·kW. -/
theorem two_permittivities_act_as_weighted_mean (kW kZ w jj : ℝ) (hkW : 0 < kW) (hkZ : 0 < kZ) (hw : 0 < w) (hjj : 0 < jj) :
    kZ * (1 - w) * jj - kW * ((-w) * jj) = jj * ((1 - w) * kZ + w * kW) := by
  ring

/-- With the slope held at (j3 − j1)/2, the derivative of the sum of squared residuals with respect to the intercept vanishes at the mean of the three field jumps. -/
theorem squared_residuals_stationary_at_mean_intercept (j1 j2 j3 : ℝ) :
    deriv (fun aa ↦ (j1 - aa + (j3 - j1) / 2) ^ 2 + (j2 - aa) ^ 2 + (j3 - aa - (j3 - j1) / 2) ^ 2) ((j1 + j2 + j3) / 3) = 0 := by
  have hder : HasDerivAt (fun aa ↦ (j1 - aa + (j3 - j1) / 2) ^ 2 + (j2 - aa) ^ 2 + (j3 - aa - (j3 - j1) / 2) ^ 2) _ ((j1 + j2 + j3) / 3) :=
    (((((hasDerivAt_id' _).const_sub j1).add_const ((j3 - j1) / 2)).fun_pow 2).fun_add (((hasDerivAt_id' _).const_sub j2).fun_pow 2)).fun_add ((((hasDerivAt_id' _).const_sub j3).sub_const ((j3 - j1) / 2)).fun_pow 2)
  rw [hder.deriv]
  ring

/-- With the intercept held at the mean of the three field jumps, the derivative of the sum of squared residuals with respect to the slope vanishes at (j3 − j1)/2. -/
theorem squared_residuals_stationary_at_half_difference_slope (j1 j2 j3 : ℝ) :
    deriv (fun bb ↦ (j1 - (j1 + j2 + j3) / 3 + bb) ^ 2 + (j2 - (j1 + j2 + j3) / 3) ^ 2 + (j3 - (j1 + j2 + j3) / 3 - bb) ^ 2) ((j3 - j1) / 2) = 0 := by
  have hder : HasDerivAt (fun bb ↦ (j1 - (j1 + j2 + j3) / 3 + bb) ^ 2 + (j2 - (j1 + j2 + j3) / 3) ^ 2 + (j3 - (j1 + j2 + j3) / 3 - bb) ^ 2) _ ((j3 - j1) / 2) :=
    ((((hasDerivAt_id' _).const_add (j1 - (j1 + j2 + j3) / 3)).fun_pow 2).add_const ((j2 - (j1 + j2 + j3) / 3) ^ 2)).fun_add (((hasDerivAt_id' _).const_sub (j3 - (j1 + j2 + j3) / 3)).fun_pow 2)
  rw [hder.deriv]
  ring

/-- For a nonzero fitted slope, the squared partial derivatives of the ratio of intercept to slope with respect to the three field jumps add up to (1/3 + fa²/(2·fb²))/fb². -/
theorem sum_sq_sensitivities_of_intercept_slope_ratio (j1 j2 j3 fa fb : ℝ) (hne : (j3 - j1) / 2 ≠ 0) (hne1 : fb ^ 2 ≠ 0)
    (hne2 : 2 * fb ^ 2 ≠ 0) (efa : fa = (j1 + j2 + j3) / 3) (efb : fb = (j3 - j1) / 2) :
    (deriv (fun j1 ↦ (j1 + j2 + j3) / 3 / ((j3 - j1) / 2)) j1) ^ 2 + (deriv (fun j2 ↦ (j1 + j2 + j3) / 3 / ((j3 - j1) / 2)) j2) ^ 2 + (deriv (fun j3 ↦ (j1 + j2 + j3) / 3 / ((j3 - j1) / 2)) j3) ^ 2 = (1 / 3 + fa ^ 2 / (2 * fb ^ 2)) / fb ^ 2 := by
  subst efb efa
  have hder1 : HasDerivAt (fun j1 ↦ (j1 + j2 + j3) / 3 / ((j3 - j1) / 2)) _ j1 :=
    ((((hasDerivAt_id' _).add_const j2).add_const j3).div_const 3).fun_div (((hasDerivAt_id' _).const_sub j3).div_const 2) hne
  have hder2 : HasDerivAt (fun j2 ↦ (j1 + j2 + j3) / 3 / ((j3 - j1) / 2)) _ j2 :=
    ((((hasDerivAt_id' _).const_add j1).add_const j3).div_const 3).div_const ((j3 - j1) / 2)
  have hder3 : HasDerivAt (fun j3 ↦ (j1 + j2 + j3) / 3 / ((j3 - j1) / 2)) _ j3 :=
    (((hasDerivAt_id' _).const_add (j1 + j2)).div_const 3).fun_div (((hasDerivAt_id' _).sub_const j1).div_const 2) hne
  rw [hder1.deriv, hder2.deriv, hder3.deriv]
  grind

/-- For a nonzero fitted slope, the squared partial derivatives of the inverse slope with respect to the field jumps add up to 1/(2·fb⁴), where the middle jump contributes zero. -/
theorem sum_sq_sensitivities_of_inverse_slope (j1 j3 fb : ℝ) (hne : (j3 - j1) / 2 ≠ 0) (hne1 : 2 * fb ^ 4 ≠ 0)
    (efb : fb = (j3 - j1) / 2) :
    (deriv (fun j1 ↦ 1 / ((j3 - j1) / 2)) j1) ^ 2 + 0 ^ 2 + (deriv (fun j3 ↦ 1 / ((j3 - j1) / 2)) j3) ^ 2 = 1 / (2 * fb ^ 4) := by
  subst efb
  have hder1 : HasDerivAt (fun j1 ↦ 1 / ((j3 - j1) / 2)) _ j1 :=
    (hasDerivAt_const _ 1).fun_div (((hasDerivAt_id' _).const_sub j3).div_const 2) hne
  have hder2 : HasDerivAt (fun j3 ↦ 1 / ((j3 - j1) / 2)) _ j3 :=
    (hasDerivAt_const _ 1).fun_div (((hasDerivAt_id' _).sub_const j1).div_const 2) hne
  rw [hder1.deriv, hder2.deriv]
  field_simp
  ring

/-- The derivative of 1/x² with respect to the lattice constant x, divided by 1/x² itself, is −2/x. -/
theorem relative_sensitivity_of_inverse_square_lattice_constant (x : ℝ) (hx : 0 < x) :
    deriv (fun x ↦ 1 / x ^ 2) x * x ^ 2 = (-2) / x := by
  have hder : HasDerivAt (fun x ↦ 1 / x ^ 2) _ x :=
    (hasDerivAt_const _ 1).fun_div ((hasDerivAt_id' _).fun_pow 2) (by positivity)
  rw [hder.deriv]
  field_simp
  ring

end PolarisationDifferenceAndPermittivityFromField
